import Mathlib

/-!
# Rotation orders of planar Fourier modules: a product–sum identity and cyclotomic quotients

A planar Fourier module consists of the integer combinations of finitely many wave vectors. If a rotation through 2π/n maps it onto itself, its rank is a multiple of Euler's φ(n), the degree of the cyclotomic polynomial Φₙ. Orders 5, 8, 10 and 12 have φ(n) = 4; orders 7, 9, 14 and 18 have φ(n) = 6.

In the first theorem, x and y are positive real numbers standing for factors φ(pᵃ) belonging to prime powers pᵃ. Their product is compared with their sum when bounding from below the dimension of an integer matrix of order n. In the remaining theorems, x is the variable of the polynomial Φₙ, taken real and positive, and a quotient of two binomials is written out as a polynomial.
-/

open Real

namespace RotationOrdersOfPlanarFourierModules

/-- For positive x and y, the product xy minus the sum x + y equals (x − 1)(y − 1) − 1. -/
theorem product_minus_sum_identity (x y : ℝ) (hx : 0 < x) (hy : 0 < y) :
    x * y - x - y = (x - 1) * (y - 1) - 1 := by
  ring

/-- For positive x ≠ 1, the quotient (x⁵ − 1)/(x − 1) equals x⁴ + x³ + x² + x + 1, the polynomial Φ₅(x). -/
theorem cyclotomic_five_as_quotient (x : ℝ) (hx : 0 < x) (hne : x - 1 ≠ 0) :
    (x ^ 5 - 1) / (x - 1) = x ^ 4 + x ^ 3 + x ^ 2 + x + 1 := by
  field_simp
  ring

/-- For positive x with x⁴ ≠ 1, the quotient (x⁸ − 1)/(x⁴ − 1) equals x⁴ + 1, the polynomial Φ₈(x). -/
theorem cyclotomic_eight_as_quotient (x : ℝ) (hx : 0 < x) (hne : x ^ 4 - 1 ≠ 0) :
    (x ^ 8 - 1) / (x ^ 4 - 1) = x ^ 4 + 1 := by
  field_simp
  ring

/-- For positive x, the quotient (x⁵ + 1)/(x + 1) equals x⁴ − x³ + x² − x + 1, the polynomial Φ₁₀(x). -/
theorem cyclotomic_ten_as_quotient (x : ℝ) (hx : 0 < x) :
    (x ^ 5 + 1) / (x + 1) = x ^ 4 - x ^ 3 + x ^ 2 - x + 1 := by
  field_simp
  ring

/-- For positive x ≠ 1, the quotient (x⁷ − 1)/(x − 1) equals x⁶ + x⁵ + x⁴ + x³ + x² + x + 1, the polynomial Φ₇(x). -/
theorem cyclotomic_seven_as_quotient (x : ℝ) (hx : 0 < x) (hne : x - 1 ≠ 0) :
    (x ^ 7 - 1) / (x - 1) = x ^ 6 + x ^ 5 + x ^ 4 + x ^ 3 + x ^ 2 + x + 1 := by
  field_simp
  ring

/-- For positive x with x³ ≠ 1, the quotient (x⁹ − 1)/(x³ − 1) equals x⁶ + x³ + 1, the polynomial Φ₉(x). -/
theorem cyclotomic_nine_as_quotient (x : ℝ) (hx : 0 < x) (hne : x ^ 3 - 1 ≠ 0) :
    (x ^ 9 - 1) / (x ^ 3 - 1) = x ^ 6 + x ^ 3 + 1 := by
  field_simp
  ring

/-- For positive x, the quotient (x⁷ + 1)/(x + 1) equals x⁶ − x⁵ + x⁴ − x³ + x² − x + 1, the polynomial Φ₁₄(x). -/
theorem cyclotomic_fourteen_as_quotient (x : ℝ) (hx : 0 < x) :
    (x ^ 7 + 1) / (x + 1) = x ^ 6 - x ^ 5 + x ^ 4 - x ^ 3 + x ^ 2 - x + 1 := by
  field_simp
  ring

/-- For positive x, the quotient (x⁹ + 1)/(x³ + 1) equals x⁶ − x³ + 1, the polynomial Φ₁₈(x). -/
theorem cyclotomic_eighteen_as_quotient (x : ℝ) (hx : 0 < x) :
    (x ^ 9 + 1) / (x ^ 3 + 1) = x ^ 6 - x ^ 3 + 1 := by
  field_simp
  ring

end RotationOrdersOfPlanarFourierModules
